import Mathlib

/-!
# Recession of an evaporating melt in a cylindrical crucible

A melt at constant temperature evaporates into vacuum from a cylindrical crucible of radius r. Its flat surface is level with the mouth at time zero and then sinks slowly. Atoms do not collide in the crucible, the walls re-emit every atom they receive, and the melt condenses every atom that returns to it. The probability that an evaporated atom leaves through the mouth before returning to the melt is taken as 1/(1 + 3L/(8r)), where L is the depth of the surface below the mouth.

w is the recession speed of a surface level with the mouth, tt is the time, Lt is the depth at time tt, and b is any given depth. x is the time divided by 4r/(3w), and 1/√(1 + x) is the number of atoms leaving the mouth per unit time, divided by its initial value.
-/

open Real

namespace RecessionOfAnEvaporatingMeltIn

/-- The time to reach depth b, written with the square of the inverse escape probability, equals (b + 3b²/(16r))/w. -/
theorem time_to_reach_depth_eq (r w b : ℝ) (hr : 0 < r) (hw : 0 < w) (hb : 0 < b) :
    4 * r / (3 * w) * ((1 + 3 * b / (8 * r)) ^ 2 - 1) = (b + 3 * b ^ 2 / (16 * r)) / w := by
  field_simp
  ring

/-- The time derivative of the closed-form depth equals w times the escape probability at the depth Lt. -/
theorem deriv_depth_eq_speed_mul_escape_probability (r w tt Lt : ℝ) (hr : 0 < r) (hw : 0 < w) (htt : 0 < tt) (hne : 1 + 3 * Lt / (8 * r) ≠ 0)
    (eLt : Lt = 8 * r / 3 * (√(1 + 3 * w * tt / (4 * r)) - 1)) :
    deriv (fun tt ↦ 8 * r / 3 * (√(1 + 3 * w * tt / (4 * r)) - 1)) tt = w / (1 + 3 * Lt / (8 * r)) := by
  subst eLt
  have hder : HasDerivAt (fun tt ↦ 8 * r / 3 * (√(1 + 3 * w * tt / (4 * r)) - 1)) _ tt :=
    ((((((hasDerivAt_id' _).const_mul (3 * w)).div_const (4 * r)).const_add 1).sqrt (by positivity)).sub_const 1).const_mul (8 * r / 3)
  rw [hder.deriv]
  grind

/-- The local exponent of the emission, its logarithmic derivative with respect to the logarithm of time, is −x/(2(1 + x)). -/
theorem local_exponent_of_emission (x : ℝ) (hx : 0 < x) :
    x * deriv (fun x ↦ log (1 / √(1 + x))) x = (-x) / (2 * (1 + x)) := by
  have hder : HasDerivAt (fun x ↦ log (1 / √(1 + x))) _ x :=
    ((hasDerivAt_const _ 1).fun_div (((hasDerivAt_id' _).const_add 1).sqrt (by positivity)) (by positivity)).log (by positivity)
  rw [hder.deriv]
  field_simp
  rw [Real.sq_sqrt (by positivity)]
  ring

end RecessionOfAnEvaporatingMeltIn
